import Mathlib

/-!
# Variance of Bennett's acceptance ratio and the overlap eigenvalue

Bennett's acceptance ratio estimates the free-energy difference Δf between classical states 0 and 1 from fixed numbers na and nb of independent samples. Energies are in units of kT. The canonical densities at a configuration are p and q, and D = na·p+nb·q. At the true Δf, the estimating function is G = Σ(nb·q/D)−nb, summed over all samples. Sv = ∫p·q/D is the overlap integral, and Jv = na·nb·Sv is G's expected slope in the trial Δf. The estimate's asymptotic variance is var(G)/Jv². The overlap matrix has second eigenvalue e₂ = 1−(na+nb)·Sv. The variable x counts samples shifted from state 0 to state 1.

In a decoupling model, the energy contains lam·y, with y Gaussian of mean zero and standard deviation ss at lam = 0. The coupling lam falls from 1 to 0 in kk equal steps.
-/

open Real

namespace VarianceOfBennettSAcceptanceRatio

/-- The expression nb − Jv − na·(Jv/na)² − nb·(1 − Jv/nb)² for the variance of G, its summed second moments minus the count-weighted squared means in the two states, equals Jv − Jv²·(1/na + 1/nb). -/
theorem estimating_function_variance_in_terms_of_slope (na nb Jv : ℝ) (hna : 0 < na) (hnb : 0 < nb) (hJv : 0 < Jv) :
    nb - Jv - na * (Jv / na) ^ 2 - nb * (1 - Jv / nb) ^ 2 = Jv - Jv ^ 2 * (1 / na + 1 / nb) := by
  field_simp
  ring

/-- The squared derivative of the log count ratio ln((na − x)/(nb + x)) with respect to x at x = 0, multiplied by the binomial variance na·nb/(na + nb) of a randomly drawn count, equals 1/na + 1/nb. -/
theorem squared_log_count_ratio_slope_times_binomial_variance (na nb : ℝ) (hna : 0 < na) (hnb : 0 < nb) (hne : nb + 0 ≠ 0) :
    (deriv (fun x ↦ log ((na - x) / (nb + x))) 0) ^ 2 * na * nb / (na + nb) = 1 / na + 1 / nb := by
  have hder : HasDerivAt (fun x ↦ log ((na - x) / (nb + x))) _ 0 :=
    (((hasDerivAt_id' _).const_sub na).fun_div ((hasDerivAt_id' _).const_add nb) (by positivity)).log (by positivity)
  rw [hder.deriv]
  grind

/-- With Jv = na·nb·Sv and e₂ = 1 − (na + nb)·Sv, the expression 1/Jv − 1/na − 1/nb for the asymptotic variance of the estimate equals (na + nb)/(na·nb) · e₂/(1 − e₂). -/
theorem asymptotic_variance_in_terms_of_overlap_eigenvalue (na nb Sv : ℝ) (hna : 0 < na) (hnb : 0 < nb) (hSv : 0 < Sv) :
    1 / (na * nb * Sv) - 1 / na - 1 / nb = (na + nb) / (na * nb) * (1 - (na + nb) * Sv) / ((na + nb) * Sv) := by
  field_simp
  ring

/-- At a configuration, the product of D = na·p + nb·q and the same sum with the counts exchanged equals na·nb·(q − p)² + (na + nb)²·p·q. -/
theorem weighted_density_sum_times_count_swapped_sum (p q na nb : ℝ) (hp : 0 < p) (hq : 0 < q) (hna : 0 < na) (hnb : 0 < nb) :
    (na * p + nb * q) * (nb * p + na * q) = na * nb * (q - p) ^ 2 + (na + nb) ^ 2 * p * q := by
  ring

/-- Taking the free energy of the Gaussian model as −lam²·ss²/2 up to a constant, its change when the coupling falls from lam to lam − 1/kk equals lam·ss²/kk − (ss/kk)²/2. -/
theorem gaussian_decoupling_step_free_energy_difference (ss lam kk : ℝ) (hss : 0 < ss) (hlam : 0 < lam) (hkk : 0 < kk) :
    (lam ^ 2 - (lam - 1 / kk) ^ 2) * ss ^ 2 / 2 = lam * ss ^ 2 / kk - (ss / kk) ^ 2 / 2 := by
  ring

end VarianceOfBennettSAcceptanceRatio
